import Mathlib

/-!
# Half-dissociation of a Lewis acid–base adduct

A Lewis acid A and a base B form an adduct, A + B ⇌ AB, in an ideal gas mixture. The standard enthalpy ΔH and entropy ΔS of this reaction are negative and independent of temperature. The base is in excess, at fixed partial pressure. Association is first order in each reactant, dissociation first order in the adduct.

Hs = −ΔH and Ss = −ΔS are positive. Rg is the gas constant R, kbs the Boltzmann constant k_B, Tt the temperature T, qs the base's partial pressure p, and q0 the standard pressure p₀. Ksym is the equilibrium constant K = exp(−ΔH/(RT) + ΔS/R), and thsym the equilibrium bound fraction of acid, θ = (Kp/p₀)/(1 + Kp/p₀). Tsym is T½ = ΔH/(ΔS + R ln(p/p₀)), the half-dissociation temperature when this denominator is negative. x is the instantaneous bound fraction, and kas the association rate coefficient k_a.
-/

open Real

namespace HalfDissociationOfALewisAcid

/-- At fixed base pressure, the equilibrium bound fraction changes with temperature as dθ/dT = θ(1 − θ)ΔH/(RT²). -/
theorem bound_fraction_temperature_derivative (Hs Rg Tt qs q0 Ss Ksym thsym : ℝ) (hHs : 0 < Hs) (hRg : 0 < Rg) (hTt : 0 < Tt)
    (hqs : 0 < qs) (hq0 : 0 < q0) (hSs : 0 < Ss)
    (eKsym : Ksym = exp (Hs / (Rg * Tt) - Ss / Rg))
    (ethsym : thsym = Ksym * (qs / q0) / (1 + Ksym * qs / q0)) :
    deriv (fun Tt ↦ exp (Hs / (Rg * Tt) - Ss / Rg) * (qs / q0) / (1 + exp (Hs / (Rg * Tt) - Ss / Rg) * qs / q0)) Tt = thsym * (1 - thsym) * (-Hs) / (Rg * Tt ^ 2) := by
  subst ethsym eKsym
  have hder : HasDerivAt (fun Tt ↦ exp (Hs / (Rg * Tt) - Ss / Rg) * (qs / q0) / (1 + exp (Hs / (Rg * Tt) - Ss / Rg) * qs / q0)) _ Tt :=
    ((((hasDerivAt_const _ Hs).fun_div ((hasDerivAt_id' _).const_mul Rg) (by positivity)).sub_const (Ss / Rg)).exp.mul_const (qs / q0)).fun_div ((((((hasDerivAt_const _ Hs).fun_div ((hasDerivAt_id' _).const_mul Rg) (by positivity)).sub_const (Ss / Rg)).exp.mul_const qs).div_const q0).const_add 1) (by positivity)
  rw [hder.deriv]
  field_simp
  ring

/-- Where ΔS + R ln(p/p₀) is nonzero, T½ changes with the base pressure as p·dT½/dp = −R·(T½)²/ΔH. -/
theorem half_dissociation_temperature_pressure_derivative (Hs Rg qs q0 Ss Tsym : ℝ) (hHs : 0 < Hs) (hRg : 0 < Rg) (hqs : 0 < qs) (hq0 : 0 < q0)
    (hSs : 0 < Ss) (hne : (-Ss) + Rg * log (qs / q0) ≠ 0) (hne1 : -Hs ≠ 0)
    (eTsym : Tsym = (-Hs) / ((-Ss) + Rg * log (qs / q0))) :
    qs * deriv (fun qs ↦ (-Hs) / ((-Ss) + Rg * log (qs / q0))) qs = (-Rg) * Tsym ^ 2 / (-Hs) := by
  subst eTsym
  have hder : HasDerivAt (fun qs ↦ (-Hs) / ((-Ss) + Rg * log (qs / q0))) _ qs :=
    (hasDerivAt_const _ (-Hs)).fun_div (((((hasDerivAt_id' _).div_const q0).log (by positivity)).const_mul Rg).const_add (-Ss)) hne
  rw [hder.deriv]
  field_simp
  ring

/-- With the base number density n_B = p/(k_B·T) and the dissociation rate coefficient k_d = k_a·p₀/(K·k_B·T), the net binding rate k_a·n_B·(1 − x) − k_d·x equals (θ − x)·k_a·n_B/θ. This is (θ − x)/τ with the relaxation time τ = θ/(k_a·n_B). -/
theorem net_binding_rate_in_relaxation_form (x kas kbs Hs Rg Tt qs q0 Ss Ksym thsym : ℝ) (hx : 0 < x) (hkas : 0 < kas)
    (hkbs : 0 < kbs) (hHs : 0 < Hs) (hRg : 0 < Rg) (hTt : 0 < Tt) (hqs : 0 < qs)
    (hq0 : 0 < q0) (hSs : 0 < Ss) (eKsym : Ksym = exp (Hs / (Rg * Tt) - Ss / Rg))
    (ethsym : thsym = Ksym * (qs / q0) / (1 + Ksym * qs / q0)) :
    kas * (qs / (kbs * Tt)) * (1 - x) - kas * q0 / (Ksym * kbs * Tt) * x = (thsym - x) * kas * (qs / (kbs * Tt)) / thsym := by
  subst ethsym eKsym
  field_simp
  ring

end HalfDissociationOfALewisAcid
